import Mathlib

/-!
# Second differences of the centrifugal term in the first correction to the coupled-states approximation

A structureless particle excites a rigid symmetric top from its ground level to a level of angular momentum j′. The interaction is a slightly deformed impenetrable wall, treated to first order in the amplitude. The cross section then contains an average of the exit barrier penetration factor q(l) over orbital quantum numbers l. The coupled-states approximation replaces this average by q(J), where J is the total angular momentum quantum number. The first correction to q(J) is j′(j′+1)/2 times the second difference

(Dq)(J) = [(J+1)(q(J+1) − q(J)) + J(q(J−1) − q(J))]/(2J+1).

The theorems evaluate D on sequences built from the centrifugal eigenvalues L(l) = l(l+1). In them n stands for J, taken as any positive real number, so (n−1)n, n(n+1) and (n+1)(n+2) are L(J−1), L(J) and L(J+1).
-/

open Real

namespace SecondDifferencesOfTheCentrifugalTerm

/-- For J = n > 0, the operator D applied to the shift L(l) − L(J) of the centrifugal eigenvalue gives 2 at l = J. -/
theorem second_difference_of_centrifugal_shift_eq_two (n : ℝ) (hn : 0 < n) :
    ((n + 1) * ((n + 1) * (n + 2) - n * (n + 1)) + n * ((n - 1) * n - n * (n + 1))) / (2 * n + 1) = 2 := by
  field_simp
  ring

/-- For J = n > 0, the operator D applied to the squared shift (L(l) − L(J))² of the centrifugal eigenvalue gives 4(J(J+1) + 1) at l = J. -/
theorem second_difference_of_squared_centrifugal_shift (n : ℝ) (hn : 0 < n) :
    ((n + 1) * ((n + 1) * (n + 2) - n * (n + 1)) ^ 2 + n * ((n - 1) * n - n * (n + 1)) ^ 2) / (2 * n + 1) = 4 * (n * (n + 1) + 1) := by
  field_simp
  ring

end SecondDifferencesOfTheCentrifugalTerm
